import Mathlib

/-!
# Transmission past a single perturbed mesh site and a delta barrier

An electron of energy E above the band edge moves coherently in one dimension, in a parabolic band with effective mass m. On a uniform mesh of spacing a, the three-point second difference gives the hopping energy ħ²/(2ma²), and one site carries an extra energy U. This site is compared with a continuum delta barrier of strength λ = Ua at the same energy E, which lies inside the mesh band.

The symbol q stands for mλ²/(2ħ²E). The symbol ep stands for ma²E/(2ħ²), which is E divided by four times the hopping energy, the width of the mesh band. The transmission probability is 1/(1 + q) for the delta barrier and 1/(1 + q/(1 − ep)) for the mesh site.
-/

open Real

namespace TransmissionPastASinglePerturbedMesh

/-- The transmission probability of the delta barrier minus that of the mesh site, at the same energy and barrier strength, equals ep·q/((1 + q)(1 + q − ep)). -/
theorem delta_transmission_sub_mesh_transmission (q ep : ℝ) (hq : 0 < q) (hep : 0 < ep) (hne : 1 + q / (1 - ep) ≠ 0) (hne1 : 1 - ep ≠ 0)
    (hne2 : (1 + q) * (1 + q - ep) ≠ 0) :
    1 / (1 + q) - 1 / (1 + q / (1 - ep)) = ep * q / ((1 + q) * (1 + q - ep)) := by
  grind

/-- The derivative of the mesh transmission probability with respect to ep, at fixed q, equals −q/(1 + q)² at ep = 0. -/
theorem deriv_mesh_transmission_at_zero (q : ℝ) (hq : 0 < q) (hne : 1 + q / (1 - 0) ≠ 0) :
    deriv (fun ep ↦ 1 / (1 + q / (1 - ep))) 0 = (-q) / (1 + q) ^ 2 := by
  have hder : HasDerivAt (fun ep ↦ 1 / (1 + q / (1 - ep))) _ 0 :=
    (hasDerivAt_const _ 1).fun_div (((hasDerivAt_const _ q).fun_div ((hasDerivAt_id' _).const_sub 1) (by positivity)).const_add 1) (by positivity)
  rw [hder.deriv]
  ring

end TransmissionPastASinglePerturbedMesh
